import Mathlib

/-!
# Charge redistribution time in compensated carbon-doped GaN

A GaN layer of thickness c1, with carbon acceptors (density N_A) and fully ionised donors (N_D < N_A), lies between a back electrode exchanging holes freely and an insulating blocking layer of thickness b beneath a channel. Both layers have full permittivity ep. The doped layer's hole conductivity sg is assumed constant, with moved charge confined to a thin interface sheet.

At time uv after a voltage step V1 (channel minus back electrode), ECs is the field change in the doped layer, positive towards the back; tauS is the redistribution time. By Gauss's law, the sheet charge per area is ep·(ECs·(1 + c1/b) − V1/b).

The compensation ratio is rr = N_D/N_A. When the free-hole density is far below N_D and N_A − N_D, the redistribution time is proportional to rr/(1 − rr), other parameters fixed.
-/

open Real

namespace ChargeRedistributionTimeInCompensatedCarbon

/-- For the field ECs = V1/(b + c1)·exp(−uv/tauS) with tauS = (ep/sg)·(1 + c1/b), the time derivative of the interface sheet charge equals −sg·ECs, minus the hole current density in the doped layer. -/
theorem exponential_field_decay_satisfies_sheet_charge_balance (uv sg ep b c1 V1 tauS ECs : ℝ) (huv : 0 < uv) (hsg : 0 < sg) (hep : 0 < ep) (hb : 0 < b)
    (hc1 : 0 < c1) (hV1 : 0 < V1) (etauS : tauS = ep / sg * (1 + c1 / b))
    (eECs : ECs = V1 / (b + c1) * exp ((-uv) / tauS)) :
    deriv (fun uv ↦ ep * (V1 / (b + c1) * exp ((-uv) / (ep / sg * (1 + c1 / b))) * (1 + c1 / b) - V1 / b)) uv = (-sg) * ECs := by
  subst eECs etauS
  have hder : HasDerivAt (fun uv ↦ ep * (V1 / (b + c1) * exp ((-uv) / (ep / sg * (1 + c1 / b))) * (1 + c1 / b) - V1 / b)) _ uv :=
    (((((hasDerivAt_id' _).fun_neg.div_const (ep / sg * (1 + c1 / b))).exp.const_mul (V1 / (b + c1))).mul_const (1 + c1 / b)).sub_const (V1 / b)).const_mul ep
  rw [hder.deriv]
  field_simp

/-- The factor rr/(1 − rr) in the redistribution time has logarithmic sensitivity 1/(1 − rr) to the compensation ratio: rr times the derivative of ln(rr/(1 − rr)) with respect to rr equals 1/(1 − rr). -/
theorem logarithmic_sensitivity_of_compensation_factor (rr : ℝ) (hrr : 0 < rr) (hne : 1 - rr ≠ 0) :
    rr * deriv (fun rr ↦ log (rr / (1 - rr))) rr = 1 / (1 - rr) := by
  have hder : HasDerivAt (fun rr ↦ log (rr / (1 - rr))) _ rr :=
    ((hasDerivAt_id' _).fun_div ((hasDerivAt_id' _).const_sub 1) hne).log (by positivity)
  rw [hder.deriv]
  field_simp
  ring

end ChargeRedistributionTimeInCompensatedCarbon
